import Mathlib

/-!
# Unrelaxed vacancy energy and cohesive energy from counting neighbours

Each atom of a crystal has Z nearest neighbours (12 in ideal close-packed ruthenium) and energy e(Z), zero for a free atom. The cohesive energy is E_coh = −e(Z). With the other atoms fixed, forming a vacancy costs E_v = Z[e(Z−1) − e(Z)].

For independent pair bonds of bond energy u, e(Z) = −uZ/2. In the square-root model, the band energy is proportional to −√Z, and the bulk pair repulsion is a fraction qs of its magnitude, giving E_v/E_coh = (s − qs)/(1 − qs), where s = Z(1 − √(1 − 1/Z)).

Under uniform expansion, x = d/d₀ − 1 is the relative change of the neighbour distance d from its equilibrium value d₀. Band energy and repulsion vary as exp(−kap·x) and exp(−pp·x), with positive dimensionless decay constants kap and pp.
-/

open Real

namespace UnrelaxedVacancyEnergyAndCohesiveEnergy

/-- For independent pair bonds, the unrelaxed vacancy energy Z[e(Z−1) − e(Z)] equals the cohesive energy uZ/2. -/
theorem pair_bond_vacancy_energy_eq_cohesive_energy (Z u : ℝ) (hZ : 0 < Z) (hu : 0 < u) :
    Z * ((-u) * (Z - 1) / 2 + u * Z / 2) = u * Z / 2 := by
  ring

/-- In the square-root model at fixed Z, the derivative of the ratio E_v/E_coh = (s − qs)/(1 − qs) with respect to the repulsive fraction qs is −(1 − s)/(1 − qs)², for positive qs ≠ 1. -/
theorem deriv_vacancy_ratio_wrt_repulsive_fraction (Z qs : ℝ) (hZ : 0 < Z) (hqs : 0 < qs) (hne : 1 - qs ≠ 0) (hne1 : (1 - qs) ^ 2 ≠ 0) :
    deriv (fun qs ↦ (Z * (1 - √(1 - 1 / Z)) - qs) / (1 - qs)) qs = (-(1 - Z * (1 - √(1 - 1 / Z)))) / (1 - qs) ^ 2 := by
  have hder : HasDerivAt (fun qs ↦ (Z * (1 - √(1 - 1 / Z)) - qs) / (1 - qs)) _ qs :=
    ((hasDerivAt_id' _).const_sub (Z * (1 - √(1 - 1 / Z)))).fun_div ((hasDerivAt_id' _).const_sub 1) hne
  rw [hder.deriv]
  ring

/-- If the repulsive fraction is kap/pp, the energy per atom −exp(−kap·x) + (kap/pp)·exp(−pp·x), in units of the magnitude of the bulk band energy at x = 0, has zero derivative with respect to x at x = 0. -/
theorem bulk_energy_stationary_of_repulsive_fraction_eq_decay_ratio (kap pp : ℝ) (hkap : 0 < kap) (hpp : 0 < pp) :
    deriv (fun x ↦ (-exp ((-kap) * x)) + kap / pp * exp ((-pp) * x)) 0 = 0 := by
  have hder : HasDerivAt (fun x ↦ (-exp ((-kap) * x)) + kap / pp * exp ((-pp) * x)) _ 0 :=
    ((hasDerivAt_id' _).const_mul (-kap)).exp.fun_neg.fun_add (((hasDerivAt_id' _).const_mul (-pp)).exp.const_mul (kap / pp))
  rw [hder.deriv]
  field_simp
  ring

end UnrelaxedVacancyEnergyAndCohesiveEnergy
